import Mathlib

/-!
# Superradiant emission of repumped atoms in a cavity: scaling, threshold, stability and linewidth

n0 two-level atoms, each decaying at rate gm and repumped at rate wp, couple with strength g0 to a resonant cavity with energy loss rate k0. Gs = gm+wp+t is twice the dipole damping rate, t/2 being its dephasing part. G = 4·g0²/k0; R0 and Rs both denote n0·G.

In mean-field theory the field is bsc·a1, with bsc = 2·g0·n0/k0, the collective dipole n0·a2 and the population inversion n0·a3; a1, a2, a3 are taken real and positive. Scaled time τ is R0 times time. The dimensionless ratios are bs = R0/k0, vs = Gs/R0, u = (wp+gm)/R0 and ε = gm/R0.

In steady emission fs = 2·a2², Ph is the photon flux, and small perturbations vary as exp(p·τ). Independent white noises of strengths k0/4 and n0·Gs/4 drive the phase quadratures B (field) and Q (dipole), respectively.
-/

open Real

namespace SuperradiantEmissionOfRepumpedAtomsIn

/-- The mean-field rate of change of the cavity field, rescaled to give 2·bs·da1/dτ, equals a2 − a1. -/
theorem scaled_field_equation (g0 k0 n0 a1 a2 R0 bsc : ℝ) (hg0 : 0 < g0) (hk0 : 0 < k0) (hn0 : 0 < n0) (ha1 : 0 < a1)
    (ha2 : 0 < a2) (eR0 : R0 = 4 * g0 ^ 2 * n0 / k0) (ebsc : bsc = 2 * g0 * n0 / k0) :
    2 * (R0 / k0) * ((-(k0 / 2)) * bsc * a1 + g0 * n0 * a2) / (bsc * R0) = a2 - a1 := by
  subst ebsc eR0
  field_simp
  ring

/-- The mean-field rate of change of the collective dipole, rescaled to give 2·da2/dτ, equals a3·a1 − vs·a2. -/
theorem scaled_dipole_equation (g0 k0 n0 Gs a1 a2 a3 R0 bsc : ℝ) (hg0 : 0 < g0) (hk0 : 0 < k0) (hn0 : 0 < n0)
    (hGs : 0 < Gs) (ha1 : 0 < a1) (ha2 : 0 < a2) (ha3 : 0 < a3)
    (eR0 : R0 = 4 * g0 ^ 2 * n0 / k0) (ebsc : bsc = 2 * g0 * n0 / k0) :
    2 * ((-(Gs / 2)) * n0 * a2 + g0 * n0 * a3 * bsc * a1) / (n0 * R0) = a3 * a1 - Gs / R0 * a2 := by
  subst ebsc eR0
  field_simp
  ring

/-- The mean-field rate of change of the inversion, rescaled to give da3/dτ, equals u − 2ε − u·a3 − 2·a1·a2. -/
theorem scaled_inversion_equation (g0 k0 gm wp n0 a1 a2 a3 R0 bsc : ℝ) (hg0 : 0 < g0) (hk0 : 0 < k0) (hgm : 0 < gm)
    (hwp : 0 < wp) (hn0 : 0 < n0) (ha1 : 0 < a1) (ha2 : 0 < a2) (ha3 : 0 < a3)
    (eR0 : R0 = 4 * g0 ^ 2 * n0 / k0) (ebsc : bsc = 2 * g0 * n0 / k0) :
    (n0 * (wp - gm) - (wp + gm) * n0 * a3 - 4 * g0 * bsc * a1 * n0 * a2) / (n0 * R0) = (wp + gm) / R0 - 2 * gm / R0 - (wp + gm) * a3 / R0 - 2 * a1 * a2 := by
  subst ebsc eR0
  field_simp
  ring

/-- The expression (√(2·gm) + √(2·gm + t))², which is G times the minimum atom number for emission, has derivative 2 with respect to the dephasing t at t = 0. -/
theorem threshold_atom_number_slope_at_zero_dephasing (gm : ℝ) (hgm : 0 < gm) :
    deriv (fun t ↦ (√(2 * gm) + √(2 * gm + t)) ^ 2) 0 = 2 := by
  have hder : HasDerivAt (fun t ↦ (√(2 * gm) + √(2 * gm + t)) ^ 2) _ 0 :=
    ((((hasDerivAt_id' _).const_add (2 * gm)).sqrt (by positivity)).const_add (√(2 * gm))).fun_pow 2
  rw [hder.deriv]
  field_simp
  ring

/-- For positive p, vs and fs, the term fs·(1 + bs·p)/(1 + bs·vs + 2·bs·p), which is added to p·(p + u) in the characteristic equation of the emitting state, has derivative −fs·(p + vs) with respect to bs at bs = 0. -/
theorem characteristic_term_slope_in_bad_cavity_limit (p vs fs : ℝ) (hp : 0 < p) (hvs : 0 < vs) (hfs : 0 < fs)
    (hne : 1 + 0 * vs + 2 * 0 * p ≠ 0) :
    deriv (fun bs ↦ fs * (1 + bs * p) / (1 + bs * vs + 2 * bs * p)) 0 = (-fs) * (p + vs) := by
  have hder : HasDerivAt (fun bs ↦ fs * (1 + bs * p) / (1 + bs * vs + 2 * bs * p)) _ 0 :=
    ((((hasDerivAt_id' _).mul_const p).const_add 1).const_mul fs).fun_div ((((hasDerivAt_id' _).mul_const vs).const_add 1).fun_add (((hasDerivAt_id' _).const_mul 2).mul_const p)) (by positivity)
  rw [hder.deriv]
  ring

/-- The dipole and field contributions to the noise strength of the combination Q + Gs·B/(2·g0) add up to Gs·(R0 + Gs)/(4·G), where G = R0/n0. -/
theorem combined_quadrature_noise_strength (g0 k0 n0 Gs R0 : ℝ) (hg0 : 0 < g0) (hk0 : 0 < k0) (hn0 : 0 < n0) (hGs : 0 < Gs)
    (eR0 : R0 = 4 * g0 ^ 2 * n0 / k0) :
    n0 * Gs / 4 + Gs ^ 2 * (k0 / 4) / (4 * g0 ^ 2) = Gs * (R0 + Gs) / (4 * R0 / n0) := by
  subst eR0
  field_simp

/-- The linewidth expression Gs·(Rs + Gs)/(4·Ph·(1 + Gs/k0)²) equals the Schawlow–Townes factor k0²/(4·Ph) times (1 + Rs/Gs)/(1 + k0/Gs)². -/
theorem linewidth_with_schawlow_townes_prefactor (k0 Gs Ph Rs : ℝ) (hk0 : 0 < k0) (hGs : 0 < Gs) (hPh : 0 < Ph) (hRs : 0 < Rs) :
    Gs * (Rs + Gs) / (4 * Ph * (1 + Gs / k0) ^ 2) = k0 ^ 2 * (1 + Rs / Gs) / (4 * Ph * (1 + k0 / Gs) ^ 2) := by
  field_simp
  ring

end SuperradiantEmissionOfRepumpedAtomsIn
